import Mathlib

/-!
# Enthalpy balance at the lean flammability limit of isopropanol in air with nitrous oxide

Isopropanol vapour burns in an oxidiser of N₂O (mole fraction x) and air (O₂ fraction a, remainder N₂). The ideal gases react completely and adiabatically at constant pressure: C₃H₈O + 9/2 O₂ → 3 CO₂ + 4 H₂O and N₂O → N₂ + ½ O₂.

The heats released per mole of fuel and of N₂O are qc and qd. Warming one mole of N₂, O₂, CO₂ or H₂O vapour from the initial temperature to a fixed flammability-limit temperature takes hN, hO, hC or hW, respectively. The surplus is the heat released minus the heat needed to warm the products. Warming takes Ha = (1−a)·hN + a·hO per mole of air and Hd = hN + hO/2 per mole of decomposed N₂O. The net fuel heat is Qs = qc − 3·hC − 4·hW + 9·hO/2. Finally, r is moles of fuel per mole of oxidiser (of air, in the leak theorem).
-/

open Real

namespace EnthalpyBalanceAtTheLeanFlammability

/-- Per mole of oxidiser, the heat released minus the heat needed to warm the CO₂, H₂O, N₂ and O₂ present after reaction equals r·Qs − [(1−x)·Ha + x·(Hd − qd)], with Qs, Ha and Hd written out. -/
theorem surplus_grouped_into_fuel_and_oxidiser_terms (r x a hN hO hC hW qc qd : ℝ) (hr : 0 < r) (hx : 0 < x) (ha : 0 < a) (hhN : 0 < hN)
    (hhO : 0 < hO) (hhC : 0 < hC) (hhW : 0 < hW) (hqc : 0 < qc) (hqd : 0 < qd) :
    r * qc + x * qd - (3 * r * hC + 4 * r * hW + ((1 - x) * (1 - a) + x) * hN + ((1 - x) * a + x / 2 - 9 * r / 2) * hO) = r * (qc - 3 * hC - 4 * hW + 9 * hO / 2) - ((1 - x) * ((1 - a) * hN + a * hO) + x * (hN + hO / 2 - qd)) := by
  ring

/-- A positive fuel-to-oxidiser ratio r, divided by the corresponding fuel mole fraction r/(1+r) of the whole mixture, equals 1 + r. -/
theorem fuel_ratio_over_mole_fraction_eq_one_add_ratio (r : ℝ) (hr : 0 < r) :
    r / (r / (1 + r)) = 1 + r := by
  field_simp

/-- The heat needed to warm the products of one mole of N₂O minus that needed to warm one mole of air, Hd − Ha, equals a·hN + (1/2 − a)·hO. -/
theorem sensible_enthalpy_difference_decomposed_n2o_minus_air (a hN hO : ℝ) (ha : 0 < a) (hhN : 0 < hN) (hhO : 0 < hO) :
    hN + hO / 2 - ((1 - a) * hN + a * hO) = a * hN + (1 / 2 - a) * hO := by
  ring

/-- When N₂O leaks into a mixture with r moles of fuel per mole of air, leaving r·(1−x) moles of fuel per mole of oxidiser, the surplus equals the net N₂O contribution x·(qd − Hd) minus the heat deficit (1−x)·(Ha − r·Qs) of the vapour–air part. -/
theorem surplus_after_leak_eq_n2o_contribution_minus_deficit (r x qd Ha Hd Qs : ℝ) (hr : 0 < r) (hx : 0 < x) (hqd : 0 < qd) (hHa : 0 < Ha)
    (hHd : 0 < Hd) (hQs : 0 < Qs) :
    r * (1 - x) * Qs - ((1 - x) * Ha + x * (Hd - qd)) = x * (qd - Hd) - (1 - x) * (Ha - r * Qs) := by
  ring

end EnthalpyBalanceAtTheLeanFlammability
